import Mathlib

/-!
# Electron-injection gain and breakdown voltage of an avalanche layer

Electrons and holes drift in opposite directions through a layer of thickness W in a uniform, steady field and create further pairs. The problem is one-dimensional, without recombination, and the created carriers do not alter the field. One electron creates α pairs per unit length on average, one hole β. Then a = αW, k = β/α, b = βW = ka and q = 1/k. Me is the mean total number of pairs resulting from one pair released where the electron crosses the whole layer, the first pair included.

For the breakdown voltage V_b, the model is α = A exp(−E₀/E) at field E, with constants A and E₀ and the same k at every field. With a_b the value of a at breakdown, w = AW/a_b and V_b = E₀W/ln w for w > 1, so V_b is proportional to w/ln w as W varies.
-/

open Real

namespace ElectronInjectionGainAndBreakdownVoltage

/-- The electron-injection gain Me, given as a function of a and k, is rewritten in terms of the hole ionisation ka and the inverse ratio 1/k. -/
theorem electron_gain_in_hole_variables (a k Me : ℝ) (ha : 0 < a) (hk : 0 < k) (hne : exp ((-(1 - k)) * a) - k ≠ 0)
    (hne1 : 1 - exp (k * a * (1 - 1 / k)) / k ≠ 0)
    (eMe : Me = (1 - k) / (exp ((-(1 - k)) * a) - k)) :
    Me = (1 - 1 / k) / (1 - exp (k * a * (1 - 1 / k)) / k) := by
  subst eMe
  grind

/-- At fixed b, the derivative of the electron-injection gain with respect to q, taken at q = 0, is exp(b) − 1. -/
theorem deriv_electron_gain_at_zero_inverse_ratio (b : ℝ) (hb : 0 < b) (hne : 1 - 0 * exp (b * (1 - 0)) ≠ 0) :
    deriv (fun q ↦ (1 - q) / (1 - q * exp (b * (1 - q)))) 0 = exp b - 1 := by
  have hder : HasDerivAt (fun q ↦ (1 - q) / (1 - q * exp (b * (1 - q)))) _ 0 :=
    ((hasDerivAt_id' _).const_sub 1).fun_div (((hasDerivAt_id' _).fun_mul (((hasDerivAt_id' _).const_sub 1).const_mul b).exp).const_sub 1) (by positivity)
  rw [hder.deriv]
  ring

/-- The logarithmic slope of w/ln w, and so that of the breakdown voltage against layer thickness, is 1 − 1/ln w. -/
theorem breakdown_voltage_log_slope (w : ℝ) (hw : 0 < w) (hne : log w ≠ 0) :
    deriv (fun w ↦ w / log w) w * log w = 1 - 1 / log w := by
  have hder : HasDerivAt (fun w ↦ w / log w) _ w :=
    (hasDerivAt_id' _).fun_div ((hasDerivAt_id' _).log (by positivity)) hne
  rw [hder.deriv]
  field_simp

end ElectronInjectionGainAndBreakdownVoltage
